import Mathlib

/-!
# Schottky barrier height and metal electronegativity

A metal contacts n-type silicon through a charge-free layer of thickness tl and absolute permittivity ei. Interface states of constant density ds per area and energy are in equilibrium with the metal. Their neutrality level lies p0 below the conduction band edge at the interface. Depletion charge, image-force lowering and applied voltage are left out.

The metal has Pauling electronegativity X and work function aw + As·X; ch is the electron affinity of silicon, pB the barrier height, q the elementary charge, and gs = q²·ds·tl/ei. All levels, work functions and barriers are energies.

For three metals, x1, x2, x3 are the electronegativities, xm their mean, den the sum of their squared deviations from xm, and f1, f2, f3 the work functions. Each barrier is s·f + k, with common constants s and k. The least-squares slopes against electronegativity are slB for the barriers and slM for the work functions.
-/

open Real

namespace SchottkyBarrierHeightAndMetalElectronegativity

/-- The barrier height pB = (aw + As·X − ch + gs·p0)/(1 + gs) equals the work function minus the electron affinity and minus the electron energy drop across the layer due to the interface-state charge. -/
theorem barrier_height_satisfies_vacuum_level_balance (q ds tl ei X aw As ch p0 gs pB : ℝ) (hq : 0 < q) (hds : 0 < ds) (htl : 0 < tl)
    (hei : 0 < ei) (hX : 0 < X) (haw : 0 < aw) (hAs : 0 < As) (hch : 0 < ch) (hp0 : 0 < p0)
    (egs : gs = q ^ 2 * ds * tl / ei) (epB : pB = (aw + As * X - ch + gs * p0) / (1 + gs)) :
    aw + As * X - ch - q * tl * (q * ds * (pB - p0)) / ei = pB := by
  subst epB egs
  field_simp
  ring

/-- The derivative of the barrier height with respect to the metal's electronegativity, with the other parameters fixed, is As/(1 + gs). -/
theorem deriv_barrier_height_wrt_electronegativity (q ds tl ei X aw As ch p0 gs : ℝ) (hq : 0 < q) (hds : 0 < ds) (htl : 0 < tl)
    (hei : 0 < ei) (hX : 0 < X) (haw : 0 < aw) (hAs : 0 < As) (hch : 0 < ch) (hp0 : 0 < p0)
    (egs : gs = q ^ 2 * ds * tl / ei) :
    deriv (fun X ↦ (aw + As * X - ch + q ^ 2 * ds * tl / ei * p0) / (1 + q ^ 2 * ds * tl / ei)) X = As / (1 + gs) := by
  subst egs
  have hder : HasDerivAt (fun X ↦ (aw + As * X - ch + q ^ 2 * ds * tl / ei * p0) / (1 + q ^ 2 * ds * tl / ei)) _ X :=
    (((((hasDerivAt_id' _).const_mul As).const_add aw).sub_const ch).add_const (q ^ 2 * ds * tl / ei * p0)).div_const (1 + q ^ 2 * ds * tl / ei)
  rw [hder.deriv]
  ring

/-- For three metals whose barriers are s·f + k, the least-squares slope of the barriers against electronegativity is s times that of the work functions. The work functions need not lie on a line. -/
theorem fitted_barrier_slope_eq_s_mul_fitted_work_function_slope (x1 x2 x3 f1 f2 f3 s k xm den slB slM : ℝ) (hx1 : 0 < x1) (hx2 : 0 < x2) (hx3 : 0 < x3)
    (hf1 : 0 < f1) (hf2 : 0 < f2) (hf3 : 0 < f3) (hs : 0 < s) (hk : 0 < k) (hne : den ≠ 0)
    (exm : xm = (x1 + x2 + x3) / 3)
    (eden : den = (x1 - xm) ^ 2 + (x2 - xm) ^ 2 + (x3 - xm) ^ 2)
    (eslB : slB = ((x1 - xm) * (s * f1 + k) + (x2 - xm) * (s * f2 + k) + (x3 - xm) * (s * f3 + k)) / den)
    (eslM : slM = ((x1 - xm) * f1 + (x2 - xm) * f2 + (x3 - xm) * f3) / den) :
    slB = s * slM := by
  subst eslM eslB eden exm
  ring

end SchottkyBarrierHeightAndMetalElectronegativity
